import Mathlib

/-!
# Diffusive formation and separation of an outer-sphere pair with Coulomb repulsion

A metal ion and a ligand of like charge diffuse relative to each other in a continuous solvent, with steady radial flow and an unscreened Coulomb potential. Lengths are in units of the centre-to-centre contact distance a, number densities in 1/a³, and D is the relative diffusion coefficient. r is the centre-to-centre distance, and B > 0 is the potential energy at contact divided by k_BT, so that at distance r this ratio is B/r. nout is the ligand number density at r during dissociation. It is 3/(4π) at contact, one ligand per sphere of radius a, and falls to zero far away. For association, the density is zero at contact. The association rate constant, per unit number density of ligand, is 4πB/(exp B − 1) in units of D·a; the dissociation rate constant is 3B/(1 − exp(−B)) in units of D/a².
-/

open Real

namespace DiffusiveFormationAndSeparationOfAn

/-- For the dissociation density profile nout, the outward current of diffusion and Coulomb drift through a sphere of any radius r > 0 equals the dissociation rate constant 3B/(1 − exp(−B)). -/
theorem outward_current_eq_dissociation_rate_constant (r B nout : ℝ) (hr : 0 < r) (hB : 0 < B) (hne : exp B - 1 ≠ 0) (hne1 : 1 - exp (-B) ≠ 0)
    (enout : nout = 3 / (4 * π) * exp (B - B / r) * (exp (B / r) - 1) / (exp B - 1)) :
    (-4) * π * r ^ 2 * (deriv (fun r ↦ 3 / (4 * π) * exp (B - B / r) * (exp (B / r) - 1) / (exp B - 1)) r - B * nout / r ^ 2) = 3 * B / (1 - exp (-B)) := by
  subst enout
  have hder : HasDerivAt (fun r ↦ 3 / (4 * π) * exp (B - B / r) * (exp (B / r) - 1) / (exp B - 1)) _ r :=
    (((((hasDerivAt_const _ B).fun_div (hasDerivAt_id' _) (by positivity)).const_sub B).exp.const_mul (3 / (4 * π))).fun_mul (((hasDerivAt_const _ B).fun_div (hasDerivAt_id' _) (by positivity)).exp.sub_const 1)).div_const (exp B - 1)
  rw [hder.deriv]
  simp only [Real.exp_add, Real.exp_sub, Real.exp_neg]
  field_simp
  ring

/-- The association rate constant divided by the dissociation rate constant equals the pair volume 4π/3 times the Boltzmann factor at contact, exp(−B). -/
theorem association_dissociation_ratio_eq_pair_volume_mul_boltzmann_factor (B : ℝ) (hB : 0 < B) (hne : 3 * B / (1 - exp (-B)) ≠ 0) (hne1 : exp B - 1 ≠ 0)
    (hne2 : 1 - exp (-B) ≠ 0) :
    4 * π * B / (exp B - 1) / (3 * B / (1 - exp (-B))) = 4 * π / 3 * exp (-B) := by
  simp only [Real.exp_add, Real.exp_sub, Real.exp_neg]
  field_simp

end DiffusiveFormationAndSeparationOfAn
